import Mathlib

/-!
# Static vibrational polarisability from infrared band intensities

Consider a dilute gas of randomly oriented neutral molecules without permanent dipole, with energy quadratic and dipole μ linear in the mass-weighted normal coordinates Qₖ. Units are SI. For mode k, Ak is the molar integrated infrared intensity, nuk the wavenumber, and ω = 2π·cl·nuk the angular frequency. Further, e0 is the vacuum permittivity, cl the speed of light and Nav Avogadro's constant. All five are positive.

The intensity relation is taken as given: with p = ∂μ/∂Qₖ, it reads |p|² = 12·e0·cl²·Ak/Nav. The mode contributes |p|²/ω² to the trace of the static vibrational polarisability tensor, and one third of this to its orientational mean. Dividing a polarisability by 4π·e0 gives a polarisability volume. The theorems are the algebraic substitutions that express these contributions through intensity and wavenumber.
-/

open Real

namespace StaticVibrationalPolarisabilityFromInfraredBand

/-- With |p|² expressed through the band intensity, a mode's contribution |p|²/(ω²·4π·e0) to the trace of the static polarisability volume tensor equals 3·Ak/(4π³·Nav·nuk²). -/
theorem mode_trace_polarisability_volume_from_intensity (Ak nuk e0 cl Nav : ℝ) (hAk : 0 < Ak) (hnuk : 0 < nuk) (he0 : 0 < e0) (hcl : 0 < cl)
    (hNav : 0 < Nav) :
    12 * e0 * cl ^ 2 * Ak / Nav / ((2 * π * cl * nuk) ^ 2 * 4 * π * e0) = 3 * Ak / (4 * π ^ 3 * Nav * nuk ^ 2) := by
  field_simp
  ring

/-- With |p|² expressed through the band intensity, a mode's contribution |p|²/(3ω²) to the orientationally averaged static polarisability equals e0·Ak/(π²·Nav·nuk²). -/
theorem mode_mean_polarisability_from_intensity (Ak nuk e0 cl Nav : ℝ) (hAk : 0 < Ak) (hnuk : 0 < nuk) (he0 : 0 < e0) (hcl : 0 < cl)
    (hNav : 0 < Nav) :
    12 * e0 * cl ^ 2 * Ak / Nav / (3 * (2 * π * cl * nuk) ^ 2) = e0 * Ak / (π ^ 2 * Nav * nuk ^ 2) := by
  field_simp
  ring

end StaticVibrationalPolarisabilityFromInfraredBand
